import Mathlib

/-!
# Radii of the Bloch body of a d-level system: wrong and correct normalisation

A state ρ of a d-level system has Bloch components rₐ = Tr(ρλₐ), where the traceless Hermitian generators obey Tr(λₐλₑ) = 2δₐₑ; r is the Bloch vector's length. Boundary states have purity Tr ρ² between 1/(d−1) and 1. These limits fix the inner and outer radius of the Bloch body.

The correct expansion ρ = 𝟙/d + ½Σrₐλₐ gives purity 1/d + r²/2 and squared radii 2/(d(d−1)) (inner) and 2(d−1)/d (outer). The ansatz (𝟙 + Σrₐλₐ)/d is wrong for d > 2, since its prefactor belongs to another normalisation. It gives purity 1/d + 2r²/d² and squared radii d/(2(d−1)) (inner) and d(d−1)/2 (outer).

The purity formulas and limits are taken as premises. In the algebraic identities below, d is the number of levels, treated as a positive real number.
-/

open Real

namespace RadiiOfTheBlochBodyOf

/-- For d ≠ 1, the wrong purity formula 1/d + 2r²/d², evaluated at the wrong squared inner radius r² = d/(2(d−1)), equals 1/(d−1), the lower purity limit for boundary states. -/
theorem wrong_purity_at_wrong_inner_radius_eq_lower_limit (d : ℝ) (hd : 0 < d) (hne : 2 * (d - 1) ≠ 0) (hne1 : d - 1 ≠ 0) :
    1 / d + 2 * (d / (2 * (d - 1))) / d ^ 2 = 1 / (d - 1) := by
  field_simp
  ring

/-- The wrong purity formula 1/d + 2r²/d², evaluated at the wrong squared outer radius r² = d(d−1)/2, equals 1. -/
theorem wrong_purity_at_wrong_outer_radius_eq_one (d : ℝ) (hd : 0 < d) :
    1 / d + 2 * (d * (d - 1) / 2) / d ^ 2 = 1 := by
  field_simp
  ring

/-- For d ≠ 1, the correct purity formula 1/d + r²/2, evaluated at the correct squared inner radius r² = 2/(d(d−1)), equals 1/(d−1), the lower purity limit for boundary states. -/
theorem correct_purity_at_inner_radius_eq_lower_limit (d : ℝ) (hd : 0 < d) (hne : d * (d - 1) ≠ 0) (hne1 : d - 1 ≠ 0) :
    1 / d + 2 / (d * (d - 1)) / 2 = 1 / (d - 1) := by
  field_simp
  ring

/-- For d ≠ 1, the wrong squared inner radius d/(2(d−1)) divided by the correct one, 2/(d(d−1)), equals (d/2)². -/
theorem wrong_to_correct_squared_inner_radius_ratio (d : ℝ) (hd : 0 < d) (hne : 2 / (d * (d - 1)) ≠ 0) (hne1 : 2 * (d - 1) ≠ 0)
    (hne2 : d * (d - 1) ≠ 0) :
    d / (2 * (d - 1)) / (2 / (d * (d - 1))) = (d / 2) ^ 2 := by
  grind

/-- For d ≠ 1, the wrong squared outer radius d(d−1)/2 divided by the correct one, 2(d−1)/d, equals (d/2)². -/
theorem wrong_to_correct_squared_outer_radius_ratio (d : ℝ) (hd : 0 < d) (hne : 2 * (d - 1) / d ≠ 0) :
    d * (d - 1) / 2 / (2 * (d - 1) / d) = (d / 2) ^ 2 := by
  grind

end RadiiOfTheBlochBodyOf
